import Mathlib

/-!
# Recombination through interface traps on n-type silicon

Electrons and holes recombine at the surface of illuminated n-type silicon through interface traps with one energy level, each holding zero or one extra electron. At the interface, an and ap are the electron and hole densities. The coefficients cn and cp are thermal speed times capture cross-section times trap density per area, for electrons and holes. Filled traps emit electrons at the rate cn·fo·en per area, and empty traps emit holes at the rate cp·(1 − fo)·ep; this defines the densities en and ep. The fraction of traps holding the electron is fo, given its steady-state value.

In the neutral silicon beyond the space-charge layer, D is the density of fully ionised donors and b the equilibrium hole density, so the equilibrium electron density is D + b. Illumination adds the density z to both carriers.
-/

open Real

namespace RecombinationThroughInterfaceTrapsOnN

/-- At the steady-state trap occupation, the net electron capture rate per area is (an·ap − en·ep) / ((an + en)/cp + (ap + ep)/cn). -/
theorem net_electron_capture_rate_at_steady_occupation (an ap cn cp en ep fo : ℝ) (han : 0 < an) (hap : 0 < ap) (hcn : 0 < cn) (hcp : 0 < cp)
    (hen : 0 < en) (hep : 0 < ep)
    (efo : fo = (cn * an + cp * ep) / (cn * (an + en) + cp * (ap + ep))) :
    cn * ((1 - fo) * an - fo * en) = (an * ap - en * ep) / ((an + en) / cp + (ap + ep) / cn) := by
  subst efo
  field_simp
  ring

/-- At the steady-state trap occupation, the net hole capture rate per area is (an·ap − en·ep) / ((an + en)/cp + (ap + ep)/cn). -/
theorem net_hole_capture_rate_at_steady_occupation (an ap cn cp en ep fo : ℝ) (han : 0 < an) (hap : 0 < ap) (hcn : 0 < cn) (hcp : 0 < cp)
    (hen : 0 < en) (hep : 0 < ep)
    (efo : fo = (cn * an + cp * ep) / (cn * (an + en) + cp * (ap + ep))) :
    cp * (fo * ap - (1 - fo) * ep) = (an * ap - en * ep) / ((an + en) / cp + (ap + ep) / cn) := by
  subst efo
  field_simp
  ring

/-- Illumination raises the product of the electron and hole densities in the neutral silicon above its equilibrium value by z·(D + 2b + z). -/
theorem rise_of_density_product_under_illumination (b D z : ℝ) (hb : 0 < b) (hD : 0 < D) (hz : 0 < z) :
    (D + b + z) * (b + z) - (D + b) * b = z * (D + 2 * b + z) := by
  ring

end RecombinationThroughInterfaceTrapsOnN
